import Mathlib

/-!
# Frictional heating and the load exponent of the removal rate in metal polishing

In metal polishing, an oxidiser covers bare sites with rate constant ka; the pad strips covered sites with rate constant kb, removing a fixed thickness each time. The load x is pressure times sliding speed; t is time; ssol is the covered fraction, initially s0.

Friction supplies heating power gs·x per area (gs: friction coefficient times the surface's heat share). Per area, the surface has heat capacity Cs and conductance Gs to a reservoir at absolute temperature Ts. Its temperature Tsol starts d0 above the steady value Tx = Ts + rs·x, where rs = gs/Gs.

In steady state, ka is k1x = As·exp(−Es/Tx), with Es the activation energy over the gas constant, and kb is k2x = ks·x; As and ks are constants. Rx is the removal rate over the thickness per stripping, fx the bare fraction, and Bx = Es·rs·x/Tx². All parameters are positive.
-/

open Real

namespace FrictionalHeatingAndTheLoadExponent

/-- A surface temperature that approaches Ts + gs·x/Gs exponentially at the rate Gs/Cs satisfies the heat balance: Cs times its time derivative equals the frictional heating minus the loss to the reservoir. -/
theorem relaxing_temperature_satisfies_heat_balance (t x Ts gs Gs Cs d0 Tsol : ℝ) (ht : 0 < t) (hx : 0 < x) (hTs : 0 < Ts) (hgs : 0 < gs)
    (hGs : 0 < Gs) (hCs : 0 < Cs) (hd0 : 0 < d0)
    (eTsol : Tsol = Ts + gs * x / Gs + d0 * exp ((-Gs) * t / Cs)) :
    Cs * deriv (fun t ↦ Ts + gs * x / Gs + d0 * exp ((-Gs) * t / Cs)) t = gs * x - Gs * (Tsol - Ts) := by
  subst eTsol
  have hder : HasDerivAt (fun t ↦ Ts + gs * x / Gs + d0 * exp ((-Gs) * t / Cs)) _ t :=
    ((((hasDerivAt_id' _).const_mul (-Gs)).div_const Cs).exp.const_mul d0).const_add (Ts + gs * x / Gs)
  rw [hder.deriv]
  field_simp
  ring

/-- A covered fraction that relaxes exponentially from s0 to ka/(ka + kb) at the rate ka + kb satisfies the rate equation: its time derivative equals oxidation of bare sites minus stripping of covered sites. -/
theorem relaxing_coverage_satisfies_rate_equation (t ka kb s0 ssol : ℝ) (ht : 0 < t) (hka : 0 < ka) (hkb : 0 < kb) (hs0 : 0 < s0)
    (essol : ssol = ka / (ka + kb) + (s0 - ka / (ka + kb)) * exp ((-(ka + kb)) * t)) :
    deriv (fun t ↦ ka / (ka + kb) + (s0 - ka / (ka + kb)) * exp ((-(ka + kb)) * t)) t = ka * (1 - ssol) - kb * ssol := by
  subst essol
  have hder : HasDerivAt (fun t ↦ ka / (ka + kb) + (s0 - ka / (ka + kb)) * exp ((-(ka + kb)) * t)) _ t :=
    (((hasDerivAt_id' _).const_mul (-(ka + kb))).exp.const_mul (s0 - ka / (ka + kb))).const_add (ka / (ka + kb))
  rw [hder.deriv]
  field_simp
  ring

/-- The reciprocal of the steady stripping rate per site, ka·kb/(ka + kb), is the sum of the mean waits 1/ka for oxidation and 1/kb for stripping. -/
theorem cycle_time_is_sum_of_waiting_times (ka kb : ℝ) (hka : 0 < ka) (hkb : 0 < kb) :
    1 / (ka * kb / (ka + kb)) = 1 / ka + 1 / kb := by
  field_simp
  ring

/-- The share of a cycle spent waiting for oxidation equals the steady bare fraction kb/(ka + kb). -/
theorem oxidation_share_of_cycle_is_bare_fraction (ka kb : ℝ) (hka : 0 < ka) (hkb : 0 < kb) :
    1 / ka / (1 / ka + 1 / kb) = kb / (ka + kb) := by
  field_simp
  ring

/-- At fixed kb, the logarithmic derivative of the steady stripping rate per site with respect to ln ka equals the bare fraction kb/(ka + kb). -/
theorem rate_exponent_in_oxidation_constant_is_bare_fraction (ka kb : ℝ) (hka : 0 < ka) (hkb : 0 < kb) :
    ka * deriv (fun ka ↦ log (ka * kb / (ka + kb))) ka = kb / (ka + kb) := by
  have hder : HasDerivAt (fun ka ↦ log (ka * kb / (ka + kb))) _ ka :=
    (((hasDerivAt_id' _).mul_const kb).fun_div ((hasDerivAt_id' _).add_const kb) (by positivity)).log (by positivity)
  rw [hder.deriv]
  field_simp
  ring

/-- At fixed ka, the logarithmic derivative of the steady stripping rate per site with respect to ln kb equals the covered fraction 1 − kb/(ka + kb). -/
theorem rate_exponent_in_stripping_constant_is_covered_fraction (ka kb : ℝ) (hka : 0 < ka) (hkb : 0 < kb) :
    kb * deriv (fun kb ↦ log (ka * kb / (ka + kb))) kb = 1 - kb / (ka + kb) := by
  have hder : HasDerivAt (fun kb ↦ log (ka * kb / (ka + kb))) _ kb :=
    (((hasDerivAt_id' _).const_mul ka).fun_div ((hasDerivAt_id' _).const_add ka) (by positivity)).log (by positivity)
  rw [hder.deriv]
  field_simp

/-- With the surface temperature following the load, the local exponent d ln k1x/d ln x of the Arrhenius oxidation constant equals Bx. -/
theorem load_exponent_of_oxidation_constant (x As Es Ts rs Tx Bx k1x : ℝ) (hx : 0 < x) (hAs : 0 < As) (hEs : 0 < Es) (hTs : 0 < Ts)
    (hrs : 0 < rs) (eTx : Tx = Ts + rs * x) (eBx : Bx = Es * rs * x / Tx ^ 2)
    (ek1x : k1x = As * exp ((-Es) / Tx)) :
    x * deriv (fun x ↦ As * exp ((-Es) / (Ts + rs * x))) x / k1x = Bx := by
  subst ek1x eBx eTx
  have hder : HasDerivAt (fun x ↦ As * exp ((-Es) / (Ts + rs * x))) _ x :=
    ((hasDerivAt_const _ (-Es)).fun_div (((hasDerivAt_id' _).const_mul rs).const_add Ts) (by positivity)).exp.const_mul As
  rw [hder.deriv]
  field_simp
  ring

/-- With the surface temperature following the load, the local exponent d ln Rx/d ln x of the steady removal rate equals 1 + fx·(Bx − 1). -/
theorem load_exponent_of_removal_rate (x As Es Ts rs ks Tx Bx k1x k2x Rx fx : ℝ) (hx : 0 < x) (hAs : 0 < As) (hEs : 0 < Es)
    (hTs : 0 < Ts) (hrs : 0 < rs) (hks : 0 < ks) (eTx : Tx = Ts + rs * x)
    (eBx : Bx = Es * rs * x / Tx ^ 2) (ek1x : k1x = As * exp ((-Es) / Tx))
    (ek2x : k2x = ks * x) (eRx : Rx = k1x * k2x / (k1x + k2x)) (efx : fx = k2x / (k1x + k2x)) :
    x * deriv (fun x ↦ As * exp ((-Es) / (Ts + rs * x)) * (ks * x) / (As * exp ((-Es) / (Ts + rs * x)) + ks * x)) x / Rx = 1 + fx * (Bx - 1) := by
  subst efx eRx ek2x ek1x eBx eTx
  have hder : HasDerivAt (fun x ↦ As * exp ((-Es) / (Ts + rs * x)) * (ks * x) / (As * exp ((-Es) / (Ts + rs * x)) + ks * x)) _ x :=
    ((((hasDerivAt_const _ (-Es)).fun_div (((hasDerivAt_id' _).const_mul rs).const_add Ts) (by positivity)).exp.const_mul As).fun_mul ((hasDerivAt_id' _).const_mul ks)).fun_div ((((hasDerivAt_const _ (-Es)).fun_div (((hasDerivAt_id' _).const_mul rs).const_add Ts) (by positivity)).exp.const_mul As).fun_add ((hasDerivAt_id' _).const_mul ks)) (by positivity)
  rw [hder.deriv]
  field_simp
  ring

/-- The running Preston coefficient, the removal rate per unit load, is proportional to Rx/x. Its local exponent in the load equals fx·(Bx − 1). -/
theorem load_exponent_of_preston_coefficient (x As Es Ts rs ks Tx Bx k1x k2x Rx fx : ℝ) (hx : 0 < x) (hAs : 0 < As) (hEs : 0 < Es)
    (hTs : 0 < Ts) (hrs : 0 < rs) (hks : 0 < ks) (eTx : Tx = Ts + rs * x)
    (eBx : Bx = Es * rs * x / Tx ^ 2) (ek1x : k1x = As * exp ((-Es) / Tx))
    (ek2x : k2x = ks * x) (eRx : Rx = k1x * k2x / (k1x + k2x)) (efx : fx = k2x / (k1x + k2x)) :
    x * deriv (fun x ↦ As * exp ((-Es) / (Ts + rs * x)) * (ks * x) / (As * exp ((-Es) / (Ts + rs * x)) + ks * x) / x) x / (Rx / x) = fx * (Bx - 1) := by
  subst efx eRx ek2x ek1x eBx eTx
  have hder : HasDerivAt (fun x ↦ As * exp ((-Es) / (Ts + rs * x)) * (ks * x) / (As * exp ((-Es) / (Ts + rs * x)) + ks * x) / x) _ x :=
    (((((hasDerivAt_const _ (-Es)).fun_div (((hasDerivAt_id' _).const_mul rs).const_add Ts) (by positivity)).exp.const_mul As).fun_mul ((hasDerivAt_id' _).const_mul ks)).fun_div ((((hasDerivAt_const _ (-Es)).fun_div (((hasDerivAt_id' _).const_mul rs).const_add Ts) (by positivity)).exp.const_mul As).fun_add ((hasDerivAt_id' _).const_mul ks)) (by positivity)).fun_div (hasDerivAt_id' _) (by positivity)
  rw [hder.deriv]
  field_simp
  ring

/-- The ratio Rx/x equals ks times the steady covered fraction 1 − fx. -/
theorem rate_per_load_is_proportional_to_coverage (x As Es Ts rs ks Tx k1x k2x Rx fx : ℝ) (hx : 0 < x) (hAs : 0 < As) (hEs : 0 < Es)
    (hTs : 0 < Ts) (hrs : 0 < rs) (hks : 0 < ks) (eTx : Tx = Ts + rs * x)
    (ek1x : k1x = As * exp ((-Es) / Tx)) (ek2x : k2x = ks * x)
    (eRx : Rx = k1x * k2x / (k1x + k2x)) (efx : fx = k2x / (k1x + k2x)) :
    Rx / x = ks * (1 - fx) := by
  subst efx eRx ek2x ek1x eTx
  field_simp
  ring

/-- With the surface temperature following the load, the derivative of the steady bare fraction with respect to ln x equals fx·(1 − fx)·(1 − Bx). -/
theorem log_load_derivative_of_bare_fraction (x As Es Ts rs ks Tx Bx k1x k2x fx : ℝ) (hx : 0 < x) (hAs : 0 < As) (hEs : 0 < Es)
    (hTs : 0 < Ts) (hrs : 0 < rs) (hks : 0 < ks) (eTx : Tx = Ts + rs * x)
    (eBx : Bx = Es * rs * x / Tx ^ 2) (ek1x : k1x = As * exp ((-Es) / Tx))
    (ek2x : k2x = ks * x) (efx : fx = k2x / (k1x + k2x)) :
    x * deriv (fun x ↦ ks * x / (As * exp ((-Es) / (Ts + rs * x)) + ks * x)) x = fx * (1 - fx) * (1 - Bx) := by
  subst efx ek2x ek1x eBx eTx
  have hder : HasDerivAt (fun x ↦ ks * x / (As * exp ((-Es) / (Ts + rs * x)) + ks * x)) _ x :=
    ((hasDerivAt_id' _).const_mul ks).fun_div ((((hasDerivAt_const _ (-Es)).fun_div (((hasDerivAt_id' _).const_mul rs).const_add Ts) (by positivity)).exp.const_mul As).fun_add ((hasDerivAt_id' _).const_mul ks)) (by positivity)
  rw [hder.deriv]
  field_simp
  ring

/-- The apparent activation energy of removal over the gas constant, Tx² times the derivative of ln Rx with respect to the reservoir temperature at fixed load, equals fx·Es. -/
theorem apparent_activation_energy_is_bare_fraction_times_oxidation_energy (x As Es Ts rs ks Tx k1x k2x Rx fx : ℝ) (hx : 0 < x) (hAs : 0 < As) (hEs : 0 < Es)
    (hTs : 0 < Ts) (hrs : 0 < rs) (hks : 0 < ks) (eTx : Tx = Ts + rs * x)
    (ek1x : k1x = As * exp ((-Es) / Tx)) (ek2x : k2x = ks * x)
    (eRx : Rx = k1x * k2x / (k1x + k2x)) (efx : fx = k2x / (k1x + k2x)) :
    Tx ^ 2 * deriv (fun Ts ↦ As * exp ((-Es) / (Ts + rs * x)) * (ks * x) / (As * exp ((-Es) / (Ts + rs * x)) + ks * x)) Ts / Rx = fx * Es := by
  subst efx eRx ek2x ek1x eTx
  have hder : HasDerivAt (fun Ts ↦ As * exp ((-Es) / (Ts + rs * x)) * (ks * x) / (As * exp ((-Es) / (Ts + rs * x)) + ks * x)) _ Ts :=
    ((((hasDerivAt_const _ (-Es)).fun_div ((hasDerivAt_id' _).add_const (rs * x)) (by positivity)).exp.const_mul As).mul_const (ks * x)).fun_div ((((hasDerivAt_const _ (-Es)).fun_div ((hasDerivAt_id' _).add_const (rs * x)) (by positivity)).exp.const_mul As).add_const (ks * x)) (by positivity)
  rw [hder.deriv]
  field_simp
  ring

end FrictionalHeatingAndTheLoadExponent
